import Mathlib

/-!
# Electronic current induced by nuclear motion: frequency factor and dynamical charges

A small, prescribed nuclear vibration of angular frequency wd drives an electron out of its nondegenerate ground state (energy E₀). Excited state n has transition frequency wn = (Eₙ − E₀)/ħ. In linear response, its coefficient in the current-carrying correction to the wavefunction, per unit nuclear velocity, is proportional to 1/(wn² − wd²), or 1/wn² in the slow limit.

A model ionic chain of period c has the potential −VO·cos Gx − VT·cos G(x − c/2 − R), with G = 2π/c, anion (O) amplitude VO, cation (Ti) amplitude VT and cation displacement R. Two independent electrons per cell fill the lowest band. A small displacement of either sublattice slides the potential, which carries the band along. The electronic parts of the dynamical charges, in units of the elementary charge, are then 2·VT/(VO − VT) for the cation and −2·VO/(VO − VT) for the anion. These expressions are taken as given.
-/

open Real

namespace ElectronicCurrentInducedByNuclearMotion

/-- For positive frequencies with wn² ≠ wd², the ratio wn²/(wn² − wd²) of a coefficient at finite frequency to its slow limit equals 1 + wd²/(wn² − wd²). -/
theorem frequency_factor_eq_one_add_correction (wn wd : ℝ) (hwn : 0 < wn) (hwd : 0 < wd) (hne : wn ^ 2 - wd ^ 2 ≠ 0) :
    wn ^ 2 / (wn ^ 2 - wd ^ 2) = 1 + wd ^ 2 / (wn ^ 2 - wd ^ 2) := by
  field_simp
  ring

/-- For positive, unequal amplitudes VO and VT, the electronic dynamical charges 2·VT/(VO − VT) of the cation and −2·VO/(VO − VT) of the anion add to −2. -/
theorem electronic_dynamical_charges_sum_to_neg_two (VO VT : ℝ) (hVO : 0 < VO) (hVT : 0 < VT) (hne : VO - VT ≠ 0) :
    2 * VT / (VO - VT) - 2 * VO / (VO - VT) = -2 := by
  field_simp
  ring

end ElectronicCurrentInducedByNuclearMotion
